import Mathlib

/-!
# Node and saddle counts and excess Gibbs energy of ternary mixtures

A ternary liquid evaporates slowly at fixed temperature. Rest points of its composition, where liquid and vapour compositions agree, are pure components or azeotropes, each assumed to be a node or a saddle. d3 and d2 are the numbers of nodes minus saddles among ternary and binary azeotropes; q1 is the number of pure-component nodes, so 3 − q1 are saddles. Carried to a sphere by xᵢ = uᵢ², these rest points have 8, 4 and 2 copies, with index +1 for nodes and −1 for saddles; the indices must add up to 2.

In the solution model, n1, n2, n3 are the amounts of the components in the liquid, and c12, c13, c23 are the pair coefficients in gᴱ/(RT) = c12·x₁x₂ + c13·x₁x₃ + c23·x₂x₃, here taken as positive. For stability, a composition direction with components summing to zero is scaled to magnitudes 1, b and 1 − b.
-/

open Real

namespace NodeAndSaddleCountsAndExcess

/-- The sum of the rest-point indices on the sphere, minus 2, equals four times the expression 2·d3 + d2 + q1 − 2. -/
theorem index_sum_sub_two_eq_four_mul_node_saddle_balance (d3 d2 q1 : ℝ) :
    8 * d3 + 4 * d2 + 2 * (q1 - (3 - q1)) - 2 = 4 * (2 * d3 + d2 + q1 - 2) := by
  ring

/-- The derivative of the liquid's total excess Gibbs energy, divided by RT, with respect to the amount of component 1 at fixed n2 and n3 is c12·x₂ + c13·x₃ minus the molar value gᴱ/(RT). -/
theorem deriv_total_excess_gibbs_energy_wrt_amount_one (n1 n2 n3 c12 c13 c23 : ℝ) (hn1 : 0 < n1) (hn2 : 0 < n2) (hn3 : 0 < n3) (hc12 : 0 < c12)
    (hc13 : 0 < c13) (hc23 : 0 < c23) :
    deriv (fun n1 ↦ (c12 * n1 * n2 + c13 * n1 * n3 + c23 * n2 * n3) / (n1 + n2 + n3)) n1 = (c12 * n2 + c13 * n3) / (n1 + n2 + n3) - (c12 * n1 * n2 + c13 * n1 * n3 + c23 * n2 * n3) / (n1 + n2 + n3) ^ 2 := by
  have hder : HasDerivAt (fun n1 ↦ (c12 * n1 * n2 + c13 * n1 * n3 + c23 * n2 * n3) / (n1 + n2 + n3)) _ n1 :=
    (((((hasDerivAt_id' _).const_mul c12).mul_const n2).fun_add (((hasDerivAt_id' _).const_mul c13).mul_const n3)).add_const (c23 * n2 * n3)).fun_div (((hasDerivAt_id' _).add_const n2).add_const n3) (by positivity)
  rw [hder.deriv]
  field_simp

/-- The sum of the pairwise products of the magnitudes 1, b and 1 − b differs from 5/4 by the square (b − 1/2)², which is 5/4 minus the sum. -/
theorem five_fourths_sub_pair_product_sum_eq_sq (b : ℝ) (hb : 0 < b) :
    5 / 4 - (1 + b * (1 - b)) = (b - 1 / 2) ^ 2 := by
  ring

end NodeAndSaddleCountsAndExcess
